import Mathlib

/-!
# Growth per cycle of ZnO islands on a seed lattice

ZnO grows from point seeds on a square (or triangular) lattice on otherwise non-nucleating Si. All seeds start together, and every exposed surface advances by g per cycle, so the film is a union of hemispheres. In the theorems, r is their radius, s the nearest-neighbour seed spacing, and x = r/s. With mean film thickness t and a continuous cycle number, the growth per cycle G satisfies G/g = d(t/s)/dx.

On the square lattice, islands touch at x = 1/2 and the film closes at x = 1/√2. In between, each island crosses four cell walls by r − s/2, losing half a spherical cap at each, which gives G/g = 2πx(1 − x). Wrongly subtracting whole caps gives 2πx(2 − 3x). On the triangular lattice, subtracting six half caps gives G/g = 2πx(3 − 4x)/√3 for 1/2 ≤ x ≤ 1/√3.
-/

open Real

namespace GrowthPerCycleOfZnoIslands

/-- The scaled mean thickness t/s = 2πx³/3 of separate hemispheres on the square lattice has derivative 2πx² with respect to x, which is G/g before contact. -/
theorem thickness_derivative_before_contact (x : ℝ) (hx : 0 < x) :
    deriv (fun x ↦ 2 * π * x ^ 3 / 3) x = 2 * π * x ^ 2 := by
  have hder : HasDerivAt (fun x ↦ 2 * π * x ^ 3 / 3) _ x :=
    (((hasDerivAt_id' _).fun_pow 3).const_mul (2 * π)).div_const 3
  rw [hder.deriv]
  ring

/-- The volume πh²(3r − h)/3 of a whole spherical cap of height h = r − s/2 has derivative 2πrh with respect to the radius r at fixed spacing s. -/
theorem cap_volume_derivative_wrt_radius (r s : ℝ) (hr : 0 < r) (hs : 0 < s) :
    deriv (fun r ↦ π * (r - s / 2) ^ 2 * (3 * r - (r - s / 2)) / 3) r = 2 * π * r * (r - s / 2) := by
  have hder : HasDerivAt (fun r ↦ π * (r - s / 2) ^ 2 * (3 * r - (r - s / 2)) / 3) _ r :=
    (((((hasDerivAt_id' _).sub_const (s / 2)).fun_pow 2).const_mul π).fun_mul (((hasDerivAt_id' _).const_mul 3).fun_sub ((hasDerivAt_id' _).sub_const (s / 2)))).div_const 3
  rw [hder.deriv]
  ring

/-- The volume of a hemisphere minus four half caps, in units of s³, equals π(x² − 2x³/3 − 1/12). This is t/s on the square lattice between contact and closure. -/
theorem thickness_from_hemisphere_minus_four_half_caps (x : ℝ) (hx : 0 < x) :
    2 * π * x ^ 3 / 3 - 2 * π * (x - 1 / 2) ^ 2 * (3 * x - (x - 1 / 2)) / 3 = π * (x ^ 2 - 2 * x ^ 3 / 3 - 1 / 12) := by
  ring

/-- The expression 2πx(1 − x) for G/g on the square lattice between contact and closure has derivative 2π(1 − 2x) with respect to x. -/
theorem square_lattice_growth_per_cycle_slope (x : ℝ) (hx : 0 < x) :
    deriv (fun x ↦ 2 * π * x * (1 - x)) x = 2 * π * (1 - 2 * x) := by
  have hder : HasDerivAt (fun x ↦ 2 * π * x * (1 - x)) _ x :=
    ((hasDerivAt_id' _).const_mul (2 * π)).fun_mul ((hasDerivAt_id' _).const_sub 1)
  rw [hder.deriv]
  ring

/-- The expression 2πx(3 − 4x)/√3 for G/g on the triangular lattice between contact and closure has derivative 2π(3 − 8x)/√3 with respect to x. -/
theorem triangular_lattice_growth_per_cycle_slope (x : ℝ) (hx : 0 < x) :
    deriv (fun x ↦ 2 * π * x * (3 - 4 * x) / √3) x = 2 * π * (3 - 8 * x) / √3 := by
  have hder : HasDerivAt (fun x ↦ 2 * π * x * (3 - 4 * x) / √3) _ x :=
    (((hasDerivAt_id' _).const_mul (2 * π)).fun_mul (((hasDerivAt_id' _).const_mul 4).const_sub 3)).div_const (√3)
  rw [hder.deriv]
  ring

/-- On the square lattice, the correct half-cap expression for G/g minus the wrong whole-cap expression equals 2πx(2x − 1). -/
theorem growth_per_cycle_shortfall_of_whole_cap_subtraction (x : ℝ) (hx : 0 < x) :
    2 * π * x * (1 - x) - 2 * π * x * (2 - 3 * x) = 2 * π * x * (2 * x - 1) := by
  ring

end GrowthPerCycleOfZnoIslands
